import Mathlib

/-!
# Interface crack between two elastic solids: the shifted potential and the drift of the shear share

Two isotropic, linear elastic solids in plane strain meet along y = 0, with a traction-free crack on x < 0. Their shear moduli are ma (upper) and mb (lower); ka and kb are their constants κ = 3 − 4ν, with ν the Poisson ratio. fp and fm are the limits from above and below of the upper solid's Muskhelishvili potential; Rr is the sum of both solids' potentials, continuous across the axis. These complex quantities are taken as positive reals here.

Virtual crack closure over a step d splits the energy release rate G into opening and shear parts. For the tip field, the shear share is taken as given: G_II/G = (1 − Cs·cos(2·es·lg + fs))/2. Here es is the oscillation index, lg = ln(d/L) with reference length L, fs the phase offset, and Cs the amplitude of G_I − G_II divided by G.
-/

open Real

namespace InterfaceCrackBetweenTwoElasticSolids

/-- For positive real values of all variables, the difference of the two solids' expressions for 2∂ₓ(u_x + i·u_y) on the interface equals p·(fp − s) + q·(fm − s). Here p = ka/ma + 1/mb and q = kb/mb + 1/ma are the compliances, and s = (kb + 1)·Rr/(mb·(p + q)) is the shift of the potential. -/
theorem displacement_jump_gradient_eq_weighted_shifted_potentials (fp fm Rr ka kb ma mb : ℝ) (hfp : 0 < fp) (hfm : 0 < fm) (hRr : 0 < Rr) (hka : 0 < ka)
    (hkb : 0 < kb) (hma : 0 < ma) (hmb : 0 < mb) :
    (ka * fp + fm) / ma - (kb * (Rr - fm) + (Rr - fp)) / mb = (ka / ma + 1 / mb) * (fp - (kb + 1) * Rr / (mb * (ka / ma + 1 / mb + kb / mb + 1 / ma))) + (kb / mb + 1 / ma) * (fm - (kb + 1) * Rr / (mb * (ka / ma + 1 / mb + kb / mb + 1 / ma))) := by
  field_simp
  ring

/-- For positive es, fs, lg and Cs, the derivative of the shear share (1 − Cs·cos(2·es·lg + fs))/2 with respect to the logarithmic step lg equals es·Cs·sin(2·es·lg + fs). -/
theorem shear_share_deriv_wrt_log_step (es fs lg Cs : ℝ) (hes : 0 < es) (hfs : 0 < fs) (hlg : 0 < lg) (hCs : 0 < Cs) :
    deriv (fun lg ↦ (1 - Cs * cos (2 * es * lg + fs)) / 2) lg = es * Cs * sin (2 * es * lg + fs) := by
  have hder : HasDerivAt (fun lg ↦ (1 - Cs * cos (2 * es * lg + fs)) / 2) _ lg :=
    (((((hasDerivAt_id' _).const_mul (2 * es)).add_const fs).cos.const_mul Cs).const_sub 1).div_const 2
  rw [hder.deriv]
  ring

end InterfaceCrackBetweenTwoElasticSolids
